import Mathlib

/-!
# Oxidation of a silicon nitride mask: oxide growth, mask lifetime and stripping

A uniform Si₃N₄ mask of constant area oxidises from its upper surface at constant temperature and steam pressure. All silicon of the reacted nitride stays in the SiO₂ formed. From a bare nitride surface, the oxide thickness grows at the rate b/(a + 2·thickness), with positive constants a and b, while nitride remains. Integrated over the time w, this law reads thickness² + a·thickness = b·w.

The initial thickness of the mask is z, and q is the volume of oxide made from unit volume of nitride. The mask is used up when the oxide thickness reaches q·z, at the time (q²z² + a·q·z)/b. If the oxide is stripped partway through without removing nitride, x and y are the thicknesses of the oxides grown before and after stripping.
-/

open Real

namespace OxidationOfASiliconNitrideMask

/-- The oxide thickness (−a + √(a² + 4bw))/2 satisfies the linear-parabolic growth law at time w: its time derivative is b divided by the sum of a and twice the thickness. -/
theorem oxide_thickness_satisfies_linear_parabolic_law (a b w : ℝ) (ha : 0 < a) (hb : 0 < b) (hw : 0 < w)
    (hne : a + 2 * ((-a) + √(a ^ 2 + 4 * b * w)) / 2 ≠ 0) :
    deriv (fun w ↦ ((-a) + √(a ^ 2 + 4 * b * w)) / 2) w = b / (a + 2 * ((-a) + √(a ^ 2 + 4 * b * w)) / 2) := by
  have hder : HasDerivAt (fun w ↦ ((-a) + √(a ^ 2 + 4 * b * w)) / 2) _ w :=
    (((((hasDerivAt_id' _).const_mul (4 * b)).const_add (a ^ 2)).sqrt (by positivity)).const_add (-a)).div_const 2
  rw [hder.deriv]
  ring

/-- The ratio of the lifetime of a mask of initial thickness 2z to that of a mask of initial thickness z is 2 + 2qz/(qz + a). -/
theorem lifetime_ratio_for_doubled_mask_thickness (a q z : ℝ) (ha : 0 < a) (hq : 0 < q) (hz : 0 < z) :
    (4 * q ^ 2 * z ^ 2 + 2 * a * q * z) / (q ^ 2 * z ^ 2 + a * q * z) = 2 + 2 * q * z / (q * z + a) := by
  field_simp
  ring

/-- For the total thickness x + y of the oxides grown before and after stripping, the expression thickness² + a·thickness equals the sum of its values for the two separate oxides plus 2xy. -/
theorem growth_expression_of_summed_oxide_thicknesses (x y a : ℝ) (hx : 0 < x) (hy : 0 < y) (ha : 0 < a) :
    (x + y) ^ 2 + a * (x + y) = x ^ 2 + a * x + (y ^ 2 + a * y) + 2 * x * y := by
  ring

end OxidationOfASiliconNitrideMask
